import Mathlib

/-!
# Overhang and seam height of a film growing sideways over a passivated strip

A film grows from flat SiO₂ pads separated by a passivated strip of width gg, with vertical walls and a flat top at height dd above the pads. It nucleates only on the pads, grows at the same rate in every direction and does not rearrange. At blanket thickness hh it fills every point reachable from a pad by a path of length at most hh through open space.

For hh ≥ dd, until the films meet, each overhangs the strip by hh − dd. A forbidden straight path through the strip would give the overhang √(hh² − dd²) instead. The films meet at the closure thickness dd + gg/2 and then form a seam of height √((hh − dd)² − gg²/4) above the strip top. The symbol s is the blanket thickness added beyond closure, for example the growth of one cycle. The theorems are algebraic identities for the squares of these lengths.
-/

open Real

namespace OverhangAndSeamHeightOfA

/-- The squared overhang hh² − dd² given by a straight path through the strip, minus the squared overhang (hh − dd)² given by the path up the wall and along the top, equals 2·dd·(hh − dd). -/
theorem straight_path_overhang_sq_sub_overhang_sq (dd hh : ℝ) (hdd : 0 < dd) (hhh : 0 < hh) :
    hh ^ 2 - dd ^ 2 - (hh - dd) ^ 2 = 2 * dd * (hh - dd) := by
  ring

/-- At the blanket thickness hh = dd + gg/2 + s, which is s beyond closure, the squared seam height (hh − dd)² − gg²/4 equals gg·s + s², whatever the recess dd. -/
theorem seam_height_sq_beyond_closure (dd gg s : ℝ) (hdd : 0 < dd) (hgg : 0 < gg) (hs : 0 < s) :
    (dd + gg / 2 + s - dd) ^ 2 - gg ^ 2 / 4 = gg * s + s ^ 2 := by
  ring

end OverhangAndSeamHeightOfA
